import Mathlib

/-!
# Turn-off of a gate turn-off thyristor finger: hole current balance and lateral base drop

A cathode finger of a gate turn-off thyristor has an equipotential emitter on a thin resistive p base, with gate contacts along both long edges. Gains and sheet resistance are constant, currents are quasi-static, leakage is neglected, and nothing varies along the finger.

The common-base gains are a (npn) and b (pnp). The anode current is ia, the gate current out of the base is ig, and the cathode current is ia − ig. The finger has full width ss, and gate current is collected uniformly from a central strip of full width ww. The base sheet resistance is rr, the turn-off gain is gg = a/(a + b − 1), and vv is the magnitude of the allowed reverse gate–emitter voltage. Limiting the centre-to-edge voltage drop to vv at the threshold gate current ia/gg gives the maximum interruptible anode current density, 8·gg·vv/(rr·ss·(2·ss − ww)).
-/

open Real

namespace TurnOffOfAGateTurn

/-- The hole current b·ia delivered to the p base, less the current (1 − a)·(ia − ig) that the npn transistor needs to stay on and the gate current ig, equals (a + b − 1)·ia − a·ig. -/
theorem base_hole_current_surplus (a b ia ig : ℝ) (ha : 0 < a) (hb : 0 < b) (hia : 0 < ia) (hig : 0 < ig) :
    b * ia - (1 - a) * (ia - ig) - ig = (a + b - 1) * ia - a * ig := by
  ring

/-- In the centre-to-edge voltage drop, the length factors ww/8 from inside the strip and (ss − ww)/4 from outside it add up to (2·ss − ww)/8. These factors multiply the sheet resistance times the gate current per unit finger length. -/
theorem strip_extraction_drop_length_factor (ss ww : ℝ) (hss : 0 < ss) (hww : 0 < ww) :
    ww / 8 + (ss - ww) / 4 = (2 * ss - ww) / 8 := by
  ring

/-- For a strip as wide as the finger (ww = ss), the expression for the maximum interruptible current density reduces to 8·gg·vv/(rr·ss²), the expression for uniform extraction. -/
theorem full_width_strip_limit_eq_uniform_limit (rr ss vv gg : ℝ) (hrr : 0 < rr) (hss : 0 < ss) (hvv : 0 < vv) (hgg : 0 < gg)
    (hne : rr * ss * (2 * ss - ss) ≠ 0) :
    8 * gg * vv / (rr * ss * (2 * ss - ss)) = 8 * gg * vv / (rr * ss ^ 2) := by
  ring

end TurnOffOfAGateTurn
